import Mathlib

/-!
# Intermediate yield in a two-step TEOS/O₃ reaction

In a heated TEOS/O₃ feed, silicon passes from TEOS (A) to a film-forming intermediate (I) and on to an inert oligomer (P). Both steps are first order and irreversible, and only A enters with the feed.

In the two-site model, each silicon unit has two equivalent sites that react independently, and x is the probability that a given site is still unreacted. The fractions of all silicon in A, I and P are then x², 2x(1 − x) and (1 − x)².

In the general chain, the steps A → I and I → P have constant rate constants k₁ and k₂, and r = k₁/k₂. For r ≠ 1, log r / (r − 1) is the negative natural logarithm of the peak yield, which is the largest fraction of all silicon present as I.
-/

open Real

namespace IntermediateYieldInATwoStep

/-- In the two-site model, the fraction of silicon in the intermediate, 2x(1 − x), equals 1/2 minus twice the square of x − 1/2. -/
theorem intermediate_fraction_eq_completed_square (x : ℝ) (hx : 0 < x) :
    2 * x * (1 - x) = 1 / 2 - 2 * (x - 1 / 2) ^ 2 := by
  ring

/-- In the two-site model, the intermediate's share of the silicon that has reacted, 2x(1 − x)/(1 − x²), equals 2x/(1 + x). -/
theorem intermediate_share_of_reacted_silicon (x : ℝ) (hx : 0 < x) (hne : 1 - x ^ 2 ≠ 0) :
    2 * x * (1 - x) / (1 - x ^ 2) = 2 * x / (1 + x) := by
  field_simp
  ring

/-- For r ≠ 1, the derivative of the negative logarithm of the peak yield with respect to the rate-constant ratio r is (1 − 1/r − log r)/(r − 1)². -/
theorem deriv_neg_log_peak_yield (r : ℝ) (hr : 0 < r) (hne : r - 1 ≠ 0) (hne1 : (r - 1) ^ 2 ≠ 0) :
    deriv (fun r ↦ log r / (r - 1)) r = (1 - 1 / r - log r) / (r - 1) ^ 2 := by
  have hder : HasDerivAt (fun r ↦ log r / (r - 1)) _ r :=
    ((hasDerivAt_id' _).log (by positivity)).fun_div ((hasDerivAt_id' _).sub_const 1) hne
  rw [hder.deriv]
  field_simp

end IntermediateYieldInATwoStep
